import Mathlib

/-!
# Density-of-states identities for a double Weyl node

Independent electrons in three dimensions occupy a node with Hamiltonian Hₙ = a(q₋ⁿσ₊ + q₊ⁿσ₋) + ħv q_z σ_z, where q± = q_x ± i q_y. The densities of states per volume are taken as given: g₁ = E²/(2π²ħv a²) for a simple Weyl node (n = 1), g₂ = E/(8πħv a) for a double node (n = 2), and E²/(2π²(ħv)³) for a spin-1 node ħv q·S.

A perturbation −Δσ_x splits the double node into two simple nodes with transverse coefficient 2√(aΔ). Alternatively, a magnetic field B along the node's axis produces two chiral branches.

In the theorems, x is the energy E measured from the node, z is ħv, and r is the double node's coefficient a. The variable y is Δ in the splitting theorem and the magnetic length ℓ = √(ħ/eB) in the chiral-branch theorem. All variables are positive.
-/

open Real

namespace DensityOfStatesIdentitiesForA

/-- At equal velocity v, the density of states of a spin-1 node divided by that of a double Weyl node is 4E/(πE∗), where E∗ = (ħv)²/a. -/
theorem spin_one_to_double_weyl_dos_ratio (x z r : ℝ) (hx : 0 < x) (hz : 0 < z) (hr : 0 < r) :
    x ^ 2 / (2 * π ^ 2 * z ^ 3) / (x / (8 * π * z * r)) = 4 * x / (π * z ^ 2 / r) := by
  field_simp
  ring

/-- Twice the simple-node density of states g₁, with its transverse coefficient replaced by 2√(aΔ), equals E²/(4π²ħv aΔ). -/
theorem dos_of_two_simple_nodes_from_splitting (x y z r : ℝ) (hx : 0 < x) (hy : 0 < y) (hz : 0 < z) (hr : 0 < r) :
    2 * x ^ 2 / (2 * π ^ 2 * z * (2 * √(r * y)) ^ 2) = x ^ 2 / (4 * π ^ 2 * z * r * y) := by
  field_simp
  rw [Real.sq_sqrt (by positivity)]
  ring

/-- The density of states of two chiral branches, each with 1/(2πℓ²) states per area times 1/(2πħv) per length and energy, equals g₂ · 2ħω/(πE), where ħω = 2a/ℓ². -/
theorem chiral_branch_dos_in_terms_of_zero_field_dos (x y z r : ℝ) (hx : 0 < x) (hy : 0 < y) (hz : 0 < z) (hr : 0 < r) :
    2 / (2 * π * y ^ 2) / (2 * π * z) = x / (8 * π * z * r) * 2 * (2 * r / y ^ 2) / (π * x) := by
  field_simp
  ring

end DensityOfStatesIdentitiesForA
